import Mathlib

/-!
# Mathews–Lakshmanan oscillator: Hamiltonian and form of the bound levels

A model O₂ stretch without rotation is treated as a Mathews–Lakshmanan oscillator with Lagrangian Lg = ms(v² − al²x²)/[2(1 + ls·x²)]. Here x is the stretch coordinate, v = dx/dt its velocity, ms the reduced mass, al the small-amplitude angular frequency α, and ls the nonlinearity parameter λ (an inverse length squared). The momentum is p = ∂Lg/∂v at fixed x.

In the quantum model, hb is ħ and K = hb²·ls/(2ms). The dimensionless number ss is defined by D = K·ss(ss + 1), where D = ms·al²/(2ls) is the plateau of the potential. The bound levels Eₙ = D − K(ss − n)², with vibrational quantum number n = 0, 1, 2, … below ss, are taken as given. The angular frequency bs is β = hb·ls·ss/ms. The parameters ms, al, ls, hb and ss are positive.
-/

open Real

namespace MathewsLakshmananOscillatorHamiltonianAndForm

/-- For positive x and v, with p = ∂Lg/∂v, the Legendre transform v·p − Lg equals the kinetic term (1 + ls·x²)p²/(2ms) plus the potential ms·al²x²/[2(1 + ls·x²)]. -/
theorem legendre_transform_eq_kinetic_plus_potential (x v ms al ls Lg : ℝ) (hx : 0 < x) (hv : 0 < v) (hms : 0 < ms) (hal : 0 < al)
    (hls : 0 < ls) (eLg : Lg = ms * (v ^ 2 - al ^ 2 * x ^ 2) / (2 * (1 + ls * x ^ 2))) :
    v * deriv (fun v ↦ ms * (v ^ 2 - al ^ 2 * x ^ 2) / (2 * (1 + ls * x ^ 2))) v - Lg = (1 + ls * x ^ 2) * (deriv (fun v ↦ ms * (v ^ 2 - al ^ 2 * x ^ 2) / (2 * (1 + ls * x ^ 2))) v) ^ 2 / (2 * ms) + ms * al ^ 2 * x ^ 2 / (2 * (1 + ls * x ^ 2)) := by
  subst eLg
  have hder : HasDerivAt (fun v ↦ ms * (v ^ 2 - al ^ 2 * x ^ 2) / (2 * (1 + ls * x ^ 2))) _ v :=
    ((((hasDerivAt_id' _).fun_pow 2).sub_const (al ^ 2 * x ^ 2)).const_mul ms).div_const (2 * (1 + ls * x ^ 2))
  rw [hder.deriv]
  field_simp
  ring

/-- With bs = hb·ls·ss/ms, the level expression K[ss(ss + 1) − (ss − n)²] equals the evenly spaced ladder hb·bs(n + 1/2) minus the quadratic term ls·hb²n²/(2ms). -/
theorem level_expression_eq_ladder_minus_quadratic_term (ms ls hb ss n bs : ℝ) (hms : 0 < ms) (hls : 0 < ls) (hhb : 0 < hb) (hss : 0 < ss)
    (ebs : bs = hb * ls * ss / ms) :
    hb ^ 2 * ls / (2 * ms) * (ss * (ss + 1) - (ss - n) ^ 2) = hb * bs * (n + 1 / 2) - ls * hb ^ 2 * n ^ 2 / (2 * ms) := by
  subst ebs
  ring

end MathewsLakshmananOscillatorHamiltonianAndForm
